import Mathlib

/-!
# Q sub-branch positions in the Raman band of an E fundamental of a C₃ᵥ top

A rigid C₃ᵥ symmetric top is excited from its vibrational ground state (l = 0) to the first level of a harmonic E mode (l = ±1). Its term values are taken as

T(J,k,l) = n0·l² + Bs·J(J+1) + (As − Bs)·k² − 2·As·zs·k·l.

Here n0 is the band origin, As and Bs are the axial and perpendicular rotational constants (wavenumbers, equal in both states), zs is the Coriolis constant ζ, J the total angular momentum, k its signed axial projection, and l the vibrational angular momentum quantum number.

The selection rules, taken as given, allow two series of Q sub-branches (ΔJ = 0), with wavenumbers vI = T(J,k+1,1) − T(J,k,0) (series I, Raman and infrared) and vII = T(J,k+2,−1) − T(J,k,0) (series II, Raman only).

The "common shift" adds dl > 0 to each of As, As·zs and n0, keeping Bs fixed. Tv is T(J,k,l) before this shift, Tsh after it.
-/

open Real

namespace QSubBranchPositionsInThe

/-- The Q sub-branch k → k+1 with upper l = +1 lies at n0 + As(1 − 2zs) − Bs + 2[As(1 − zs) − Bs]·k. Its position is independent of J and linear in k, with signed spacing 2[As(1 − zs) − Bs]. -/
theorem series_one_q_branch_position (As Bs n0 zs J k vI : ℝ) (hAs : 0 < As) (hBs : 0 < Bs) (hn0 : 0 < n0)
    (evI : vI = n0 * 1 ^ 2 + Bs * J * (J + 1) + (As - Bs) * (k + 1) ^ 2 - 2 * As * zs * (k + 1) * 1 - (n0 * 0 ^ 2 + Bs * J * (J + 1) + (As - Bs) * k ^ 2 - 2 * As * zs * k * 0)) :
    vI = n0 + As * (1 - 2 * zs) - Bs + 2 * (As * (1 - zs) - Bs) * k := by
  subst evI
  ring

/-- The Q sub-branch k → k+2 with upper l = −1 lies at n0 + 4[As(1 + zs) − Bs] + 4[As(1 + zs/2) − Bs]·k. Its position is independent of J and linear in k, with signed spacing 4[As(1 + zs/2) − Bs]. -/
theorem series_two_q_branch_position (As Bs n0 zs J k vII : ℝ) (hAs : 0 < As) (hBs : 0 < Bs) (hn0 : 0 < n0)
    (evII : vII = n0 * (-1) ^ 2 + Bs * J * (J + 1) + (As - Bs) * (k + 2) ^ 2 - 2 * As * zs * (k + 2) * (-1) - (n0 * 0 ^ 2 + Bs * J * (J + 1) + (As - Bs) * k ^ 2 - 2 * As * zs * k * 0)) :
    vII = n0 + 4 * (As * (1 + zs) - Bs) + 4 * (As * (1 + zs / 2) - Bs) * k := by
  subst evII
  ring

/-- The series II sub-branch from k = −1 to k = +1, which leaves |k| unchanged, lies at n0 + 2·As·zs. -/
theorem series_two_position_at_k_minus_one (As Bs n0 zs J : ℝ) (hAs : 0 < As) (hBs : 0 < Bs) (hn0 : 0 < n0) :
    n0 * (-1) ^ 2 + Bs * J * (J + 1) + (As - Bs) * ((-1) + 2) ^ 2 - 2 * As * zs * ((-1) + 2) * (-1) - (n0 * 0 ^ 2 + Bs * J * (J + 1) + (As - Bs) * (-1) ^ 2 - 2 * As * zs * (-1) * 0) = n0 + 2 * As * zs := by
  ring

/-- At fixed k and l, the level J+2 lies Bs(4J + 6) above the level J. -/
theorem term_difference_for_delta_j_two (As Bs n0 zs J k l Tv : ℝ) (hAs : 0 < As) (hBs : 0 < Bs) (hn0 : 0 < n0)
    (eTv : Tv = n0 * l ^ 2 + Bs * J * (J + 1) + (As - Bs) * k ^ 2 - 2 * As * zs * k * l) :
    n0 * l ^ 2 + Bs * (J + 2) * (J + 2 + 1) + (As - Bs) * k ^ 2 - 2 * As * zs * k * l - Tv = Bs * (4 * J + 6) := by
  subst eTv
  ring

/-- The common shift changes the term value of the level (J, k, l) by dl·(k − l)². -/
theorem common_shift_moves_level_by_dl_times_k_minus_l_squared (As Bs n0 dl zs J k l Tsh Tv : ℝ) (hAs : 0 < As) (hBs : 0 < Bs) (hn0 : 0 < n0)
    (hdl : 0 < dl)
    (eTsh : Tsh = (n0 + dl) * l ^ 2 + Bs * J * (J + 1) + (As + dl - Bs) * k ^ 2 - 2 * (As * zs + dl) * k * l)
    (eTv : Tv = n0 * l ^ 2 + Bs * J * (J + 1) + (As - Bs) * k ^ 2 - 2 * As * zs * k * l) :
    Tsh - Tv = dl * (k - l) ^ 2 := by
  subst eTv eTsh
  ring

/-- The common shift leaves the position of every series I Q sub-branch unchanged. -/
theorem series_one_unchanged_by_common_shift (As Bs n0 dl zs J k vI : ℝ) (hAs : 0 < As) (hBs : 0 < Bs) (hn0 : 0 < n0) (hdl : 0 < dl)
    (evI : vI = n0 * 1 ^ 2 + Bs * J * (J + 1) + (As - Bs) * (k + 1) ^ 2 - 2 * As * zs * (k + 1) * 1 - (n0 * 0 ^ 2 + Bs * J * (J + 1) + (As - Bs) * k ^ 2 - 2 * As * zs * k * 0)) :
    (n0 + dl) * 1 ^ 2 + Bs * J * (J + 1) + (As + dl - Bs) * (k + 1) ^ 2 - 2 * (As * zs + dl) * (k + 1) * 1 - ((n0 + dl) * 0 ^ 2 + Bs * J * (J + 1) + (As + dl - Bs) * k ^ 2 - 2 * (As * zs + dl) * k * 0) = vI := by
  subst evI
  ring

/-- The common shift moves the series II Q sub-branch k → k+2 by dl·(6k + 9). -/
theorem series_two_displacement_under_common_shift (As Bs n0 dl zs J k vII : ℝ) (hAs : 0 < As) (hBs : 0 < Bs) (hn0 : 0 < n0) (hdl : 0 < dl)
    (evII : vII = n0 * (-1) ^ 2 + Bs * J * (J + 1) + (As - Bs) * (k + 2) ^ 2 - 2 * As * zs * (k + 2) * (-1) - (n0 * 0 ^ 2 + Bs * J * (J + 1) + (As - Bs) * k ^ 2 - 2 * As * zs * k * 0)) :
    (n0 + dl) * (-1) ^ 2 + Bs * J * (J + 1) + (As + dl - Bs) * (k + 2) ^ 2 - 2 * (As * zs + dl) * (k + 2) * (-1) - ((n0 + dl) * 0 ^ 2 + Bs * J * (J + 1) + (As + dl - Bs) * k ^ 2 - 2 * (As * zs + dl) * k * 0) - vII = dl * (6 * k + 9) := by
  subst evII
  ring

end QSubBranchPositionsInThe
